import Mathlib

/-!
# Groove deepening by a constant grain-boundary flux: two steps of the transform solutions

A grain boundary at x = 0 drains an initially flat surface of height h(x,t), removing the constant volume Jq per unit time and groove length (both grains together). For small slopes, surface diffusion gives Mullins' equation ∂h/∂t = −Bq ∂⁴h/∂x⁴ away from the root, where Bq is the surface-diffusion coefficient (length⁴/time).

For x > 0, the decaying solution for the Laplace transform of h in time is exp(−qx)(aa cos qx + bb sin qx). Here q = (s/(4Bq))^(1/4), s is the Laplace variable, and aa and bb are the cosine and sine coefficients.

With zero root slope, the equation on the whole axis is ∂h/∂t + Bq ∂⁴h/∂x⁴ = −Jq δ(x). The Fourier transform ĥ of h in x depends on the wavenumber kk and the time tt.
-/

open Real

namespace GrooveDeepeningByAConstantGrain

/-- For positive q, aa and bb, the x-derivative of exp(−qx)(aa cos qx + bb sin qx) at the root x = 0 equals q(bb − aa). -/
theorem decaying_laplace_profile_slope_at_root (q aa bb : ℝ) (hq : 0 < q) (haa : 0 < aa) (hbb : 0 < bb) :
    deriv (fun x ↦ exp ((-q) * x) * (aa * cos (q * x) + bb * sin (q * x))) 0 = q * (bb - aa) := by
  have hder : HasDerivAt (fun x ↦ exp ((-q) * x) * (aa * cos (q * x) + bb * sin (q * x))) _ 0 :=
    ((hasDerivAt_id' _).const_mul (-q)).exp.fun_mul ((((hasDerivAt_id' _).const_mul q).cos.const_mul aa).fun_add (((hasDerivAt_id' _).const_mul q).sin.const_mul bb))
  rw [hder.deriv]
  simp
  ring

/-- For positive Bq, Jq, kk and tt, the amplitude ĥ = −Jq (1 − exp(−Bq kk⁴ tt))/(Bq kk⁴) satisfies ∂ĥ/∂tt + Bq kk⁴ ĥ = −Jq, the Fourier-transformed Mullins equation with a constant drain. -/
theorem fourier_amplitude_satisfies_drained_mullins_equation (Bq Jq kk tt : ℝ) (hBq : 0 < Bq) (hJq : 0 < Jq) (hkk : 0 < kk) (htt : 0 < tt) :
    deriv (fun tt ↦ (-Jq) * (1 - exp ((-Bq) * kk ^ 4 * tt)) / (Bq * kk ^ 4)) tt + Bq * kk ^ 4 * ((-Jq) * (1 - exp ((-Bq) * kk ^ 4 * tt)) / (Bq * kk ^ 4)) = -Jq := by
  have hder : HasDerivAt (fun tt ↦ (-Jq) * (1 - exp ((-Bq) * kk ^ 4 * tt)) / (Bq * kk ^ 4)) _ tt :=
    ((((hasDerivAt_id' _).const_mul ((-Bq) * kk ^ 4)).exp.const_sub 1).const_mul (-Jq)).div_const (Bq * kk ^ 4)
  rw [hder.deriv]
  field_simp
  ring

end GrooveDeepeningByAConstantGrain
